import Mathlib

/-!
# Growth of Co₂Si, onset of CoSi and sensitivity to thickness readings

A Co₂Si layer grows between Co and Si by quasi-steady Co transport. CoSi starts to grow at the Co₂Si thickness pc, where the Co flux through Co₂Si is twice kb·Cb, the flux through a vanishingly thin CoSi layer.

For Co₂Si, x is the thickness, Dg the Co diffusivity, kg the combined rate constant of the two interfaces and Cg the difference between the equilibrium Co concentrations at the two edges. For CoSi, kb and Cb are the corresponding rate constant and concentration difference. The length L is Dg/kg.

Before the onset, Co₂Si reaches thickness x at time t with t/x = as1 + bs·x. The thicknesses p1 and p2, read at times T1 and T2, fix as1 and bs. The reciprocal growth speed of Co₂Si at the onset is as1 + 2·bs·pc.
-/

open Real

namespace GrowthOfCoSiOnsetOf

/-- The Co flux kg·Cg/(1 + x·kg/Dg) equals kg times the part of Cg that remains after diffusion through Co₂Si has used up its share. -/
theorem co2si_flux_satisfies_interface_balance (kg Dg Cg x : ℝ) (hkg : 0 < kg) (hDg : 0 < Dg) (hCg : 0 < Cg) (hx : 0 < x) :
    kg * (Cg - kg * Cg / (1 + x * kg / Dg) * x / Dg) = kg * Cg / (1 + x * kg / Dg) := by
  field_simp
  ring

/-- At the Co₂Si thickness Dg·Cg/(2·kb·Cb) − Dg/kg, the Co flux through Co₂Si is twice the flux kb·Cb through a vanishingly thin CoSi layer. -/
theorem co2si_flux_at_critical_thickness (kg Dg Cg kb Cb : ℝ) (hkg : 0 < kg) (hDg : 0 < Dg) (hCg : 0 < Cg) (hkb : 0 < kb)
    (hCb : 0 < Cb) (hne : 1 + (Dg * Cg / (2 * kb * Cb) - Dg / kg) * kg / Dg ≠ 0) :
    kg * Cg / (1 + (Dg * Cg / (2 * kb * Cb) - Dg / kg) * kg / Dg) = 2 * kb * Cb := by
  field_simp
  ring

/-- The derivative of the fitted intercept as1 with respect to the first thickness reading p1, at fixed p2 and fixed times, is −p2·(as1 + 2·bs·p1)/(p1·(p2 − p1)). -/
theorem deriv_intercept_wrt_first_thickness (p1 p2 T1 T2 bs as1 : ℝ) (hp1 : 0 < p1) (hp2 : 0 < p2) (hT1 : 0 < T1) (hT2 : 0 < T2)
    (hne : p2 - p1 ≠ 0) (ebs : bs = (T2 / p2 - T1 / p1) / (p2 - p1))
    (eas1 : as1 = T1 / p1 - bs * p1) :
    deriv (fun p1 ↦ T1 / p1 - (T2 / p2 - T1 / p1) / (p2 - p1) * p1) p1 = (-p2) / (p2 - p1) * (as1 + 2 * bs * p1) / p1 := by
  subst eas1 ebs
  have hder : HasDerivAt (fun p1 ↦ T1 / p1 - (T2 / p2 - T1 / p1) / (p2 - p1) * p1) _ p1 :=
    ((hasDerivAt_const _ T1).fun_div (hasDerivAt_id' _) (by positivity)).fun_sub (((((hasDerivAt_const _ T1).fun_div (hasDerivAt_id' _) (by positivity)).const_sub (T2 / p2)).fun_div ((hasDerivAt_id' _).const_sub p2) hne).fun_mul (hasDerivAt_id' _))
  rw [hder.deriv]
  field_simp
  ring

/-- The derivative of the fitted intercept as1 with respect to the second thickness reading p2, at fixed p1 and fixed times, is p1·(as1 + 2·bs·p2)/(p2·(p2 − p1)). -/
theorem deriv_intercept_wrt_second_thickness (p1 p2 T1 T2 bs as1 : ℝ) (hp1 : 0 < p1) (hp2 : 0 < p2) (hT1 : 0 < T1) (hT2 : 0 < T2)
    (hne : p2 - p1 ≠ 0) (ebs : bs = (T2 / p2 - T1 / p1) / (p2 - p1))
    (eas1 : as1 = T1 / p1 - bs * p1) :
    deriv (fun p2 ↦ T1 / p1 - (T2 / p2 - T1 / p1) / (p2 - p1) * p1) p2 = p1 / (p2 - p1) * (as1 + 2 * bs * p2) / p2 := by
  subst eas1 ebs
  have hder : HasDerivAt (fun p2 ↦ T1 / p1 - (T2 / p2 - T1 / p1) / (p2 - p1) * p1) _ p2 :=
    (((((hasDerivAt_const _ T2).fun_div (hasDerivAt_id' _) (by positivity)).sub_const (T1 / p1)).fun_div ((hasDerivAt_id' _).sub_const p1) hne).mul_const p1).const_sub (T1 / p1)
  rw [hder.deriv]
  field_simp
  ring

/-- The derivative of the fitted slope bs with respect to the first thickness reading p1, at fixed p2 and fixed times, is (as1 + 2·bs·p1)/(p1·(p2 − p1)). -/
theorem deriv_slope_wrt_first_thickness (p1 p2 T1 T2 bs as1 : ℝ) (hp1 : 0 < p1) (hp2 : 0 < p2) (hT1 : 0 < T1) (hT2 : 0 < T2)
    (hne : p2 - p1 ≠ 0) (hne1 : p1 * (p2 - p1) ≠ 0)
    (ebs : bs = (T2 / p2 - T1 / p1) / (p2 - p1)) (eas1 : as1 = T1 / p1 - bs * p1) :
    deriv (fun p1 ↦ (T2 / p2 - T1 / p1) / (p2 - p1)) p1 = (as1 + 2 * bs * p1) / (p1 * (p2 - p1)) := by
  subst eas1 ebs
  have hder : HasDerivAt (fun p1 ↦ (T2 / p2 - T1 / p1) / (p2 - p1)) _ p1 :=
    (((hasDerivAt_const _ T1).fun_div (hasDerivAt_id' _) (by positivity)).const_sub (T2 / p2)).fun_div ((hasDerivAt_id' _).const_sub p2) hne
  rw [hder.deriv]
  field_simp
  ring

/-- The derivative of the fitted slope bs with respect to the second thickness reading p2, at fixed p1 and fixed times, is −(as1 + 2·bs·p2)/(p2·(p2 − p1)). -/
theorem deriv_slope_wrt_second_thickness (p1 p2 T1 T2 bs as1 : ℝ) (hp1 : 0 < p1) (hp2 : 0 < p2) (hT1 : 0 < T1) (hT2 : 0 < T2)
    (hne : p2 - p1 ≠ 0) (hne1 : p2 * (p2 - p1) ≠ 0)
    (ebs : bs = (T2 / p2 - T1 / p1) / (p2 - p1)) (eas1 : as1 = T1 / p1 - bs * p1) :
    deriv (fun p2 ↦ (T2 / p2 - T1 / p1) / (p2 - p1)) p2 = (-(as1 + 2 * bs * p2)) / (p2 * (p2 - p1)) := by
  subst eas1 ebs
  have hder : HasDerivAt (fun p2 ↦ (T2 / p2 - T1 / p1) / (p2 - p1)) _ p2 :=
    (((hasDerivAt_const _ T2).fun_div (hasDerivAt_id' _) (by positivity)).sub_const (T1 / p1)).fun_div ((hasDerivAt_id' _).sub_const p1) hne
  rw [hder.deriv]
  field_simp
  ring

/-- The derivative of the reciprocal growth speed of Co₂Si at the onset with respect to the first thickness reading p1, at fixed p2, pc and times, is (2·pc − p2)·(as1 + 2·bs·p1)/(p1·(p2 − p1)). -/
theorem deriv_reciprocal_onset_speed_wrt_first_thickness (p1 p2 pc T1 T2 bs as1 : ℝ) (hp1 : 0 < p1) (hp2 : 0 < p2) (hpc : 0 < pc) (hT1 : 0 < T1)
    (hT2 : 0 < T2) (hne : p2 - p1 ≠ 0) (ebs : bs = (T2 / p2 - T1 / p1) / (p2 - p1))
    (eas1 : as1 = T1 / p1 - bs * p1) :
    deriv (fun p1 ↦ T1 / p1 - (T2 / p2 - T1 / p1) / (p2 - p1) * p1 + 2 * ((T2 / p2 - T1 / p1) / (p2 - p1)) * pc) p1 = (2 * pc - p2) / (p2 - p1) * (as1 + 2 * bs * p1) / p1 := by
  subst eas1 ebs
  have hder : HasDerivAt (fun p1 ↦ T1 / p1 - (T2 / p2 - T1 / p1) / (p2 - p1) * p1 + 2 * ((T2 / p2 - T1 / p1) / (p2 - p1)) * pc) _ p1 :=
    (((hasDerivAt_const _ T1).fun_div (hasDerivAt_id' _) (by positivity)).fun_sub (((((hasDerivAt_const _ T1).fun_div (hasDerivAt_id' _) (by positivity)).const_sub (T2 / p2)).fun_div ((hasDerivAt_id' _).const_sub p2) hne).fun_mul (hasDerivAt_id' _))).fun_add ((((((hasDerivAt_const _ T1).fun_div (hasDerivAt_id' _) (by positivity)).const_sub (T2 / p2)).fun_div ((hasDerivAt_id' _).const_sub p2) hne).const_mul 2).mul_const pc)
  rw [hder.deriv]
  field_simp
  ring

/-- The derivative of the reciprocal growth speed of Co₂Si at the onset with respect to the second thickness reading p2, at fixed p1, pc and times, is −(2·pc − p1)·(as1 + 2·bs·p2)/(p2·(p2 − p1)). -/
theorem deriv_reciprocal_onset_speed_wrt_second_thickness (p1 p2 pc T1 T2 bs as1 : ℝ) (hp1 : 0 < p1) (hp2 : 0 < p2) (hpc : 0 < pc) (hT1 : 0 < T1)
    (hT2 : 0 < T2) (hne : p2 - p1 ≠ 0) (ebs : bs = (T2 / p2 - T1 / p1) / (p2 - p1))
    (eas1 : as1 = T1 / p1 - bs * p1) :
    deriv (fun p2 ↦ T1 / p1 - (T2 / p2 - T1 / p1) / (p2 - p1) * p1 + 2 * ((T2 / p2 - T1 / p1) / (p2 - p1)) * pc) p2 = (-(2 * pc - p1)) / (p2 - p1) * (as1 + 2 * bs * p2) / p2 := by
  subst eas1 ebs
  have hder : HasDerivAt (fun p2 ↦ T1 / p1 - (T2 / p2 - T1 / p1) / (p2 - p1) * p1 + 2 * ((T2 / p2 - T1 / p1) / (p2 - p1)) * pc) _ p2 :=
    ((((((hasDerivAt_const _ T2).fun_div (hasDerivAt_id' _) (by positivity)).sub_const (T1 / p1)).fun_div ((hasDerivAt_id' _).sub_const p1) hne).mul_const p1).const_sub (T1 / p1)).fun_add ((((((hasDerivAt_const _ T2).fun_div (hasDerivAt_id' _) (by positivity)).sub_const (T1 / p1)).fun_div ((hasDerivAt_id' _).sub_const p1) hne).const_mul 2).mul_const pc)
  rw [hder.deriv]
  field_simp
  ring

/-- The derivative of the reciprocal growth speed of Co₂Si at the onset with respect to the onset thickness pc, at fixed readings, is 2·bs. -/
theorem deriv_reciprocal_onset_speed_wrt_onset_thickness (p1 p2 pc T1 T2 bs : ℝ) (hp1 : 0 < p1) (hp2 : 0 < p2) (hpc : 0 < pc) (hT1 : 0 < T1)
    (hT2 : 0 < T2) (hne : p2 - p1 ≠ 0) (ebs : bs = (T2 / p2 - T1 / p1) / (p2 - p1)) :
    deriv (fun pc ↦ T1 / p1 - (T2 / p2 - T1 / p1) / (p2 - p1) * p1 + 2 * ((T2 / p2 - T1 / p1) / (p2 - p1)) * pc) pc = 2 * bs := by
  subst ebs
  have hder : HasDerivAt (fun pc ↦ T1 / p1 - (T2 / p2 - T1 / p1) / (p2 - p1) * p1 + 2 * ((T2 / p2 - T1 / p1) / (p2 - p1)) * pc) _ pc :=
    ((hasDerivAt_id' _).const_mul (2 * ((T2 / p2 - T1 / p1) / (p2 - p1)))).const_add (T1 / p1 - (T2 / p2 - T1 / p1) / (p2 - p1) * p1)
  rw [hder.deriv]
  ring

/-- The logarithmic derivative of the interface-limited flux ratio 2·(1 + pc/L) with respect to ln L, at fixed pc, is −pc/(L + pc). -/
theorem log_deriv_flux_ratio_wrt_length (L pc : ℝ) (hL : 0 < L) (hpc : 0 < pc) :
    deriv (fun L ↦ 2 * (1 + pc / L)) L * L / (2 * (1 + pc / L)) = (-pc) / (L + pc) := by
  have hder : HasDerivAt (fun L ↦ 2 * (1 + pc / L)) _ L :=
    (((hasDerivAt_const _ pc).fun_div (hasDerivAt_id' _) (by positivity)).const_add 1).const_mul 2
  rw [hder.deriv]
  field_simp
  ring

/-- The derivative of the interface-limited flux ratio 2·(1 + pc/L) with respect to the onset thickness pc, at fixed L and divided by the ratio itself, is 1/(L + pc). -/
theorem relative_deriv_flux_ratio_wrt_onset_thickness (L pc : ℝ) (hL : 0 < L) (hpc : 0 < pc) :
    deriv (fun pc ↦ 2 * (1 + pc / L)) pc / (2 * (1 + pc / L)) = 1 / (L + pc) := by
  have hder : HasDerivAt (fun pc ↦ 2 * (1 + pc / L)) _ pc :=
    (((hasDerivAt_id' _).div_const L).const_add 1).const_mul 2
  rw [hder.deriv]
  field_simp

end GrowthOfCoSiOnsetOf
